import Mathlib

/-!
# Temperature and in-plane strain in a periodically heated wafer

A wafer of thickness t and thermal conductivity Kc absorbs the modulated heat flux q·cos(k·x) at its upper face, z = t. It loses heat at its lower face, z = 0, at a rate g per unit area and per unit temperature change. Here x is the in-plane coordinate along which the pattern varies, z is the height above the lower face, and k is 2π divided by the wavelength of the pattern. There is no heat source in the interior, and the state is steady. The temperature change caused by the modulated flux is f·cos(k·x), with the amplitude f = q·(cosh(k·z) + g/(Kc·k)·sinh(k·z)) / (Kc·k·sinh(k·t) + g·cosh(k·t)) at height z. The displacement along x is taken as (a/k)·f·sin(k·x), with a positive constant a. All the other parameters are positive too.
-/

open Real

namespace TemperatureAndInPlaneStrainIn

/-- At the upper face, the conductivity times the z-derivative of the temperature amplitude equals the amplitude q of the absorbed flux. -/
theorem conducted_flux_at_upper_face_eq_absorbed_flux (k Kc t g q : ℝ) (hk : 0 < k) (hKc : 0 < Kc) (ht : 0 < t) (hg : 0 < g) (hq : 0 < q) :
    Kc * deriv (fun z ↦ q * (cosh (k * z) + g / (Kc * k) * sinh (k * z)) / (Kc * k * sinh (k * t) + g * cosh (k * t))) t = q := by
  have hder : HasDerivAt (fun z ↦ q * (cosh (k * z) + g / (Kc * k) * sinh (k * z)) / (Kc * k * sinh (k * t) + g * cosh (k * t))) _ t :=
    ((((hasDerivAt_id' _).const_mul k).cosh.fun_add (((hasDerivAt_id' _).const_mul k).sinh.const_mul (g / (Kc * k)))).const_mul q).div_const (Kc * k * sinh (k * t) + g * cosh (k * t))
  rw [hder.deriv]
  field_simp

/-- At the lower face, the conductivity times the z-derivative of the temperature amplitude equals g times the temperature amplitude there. -/
theorem conducted_flux_at_lower_face_eq_heat_loss (k Kc t g q : ℝ) (hk : 0 < k) (hKc : 0 < Kc) (ht : 0 < t) (hg : 0 < g) (hq : 0 < q) :
    Kc * deriv (fun z ↦ q * (cosh (k * z) + g / (Kc * k) * sinh (k * z)) / (Kc * k * sinh (k * t) + g * cosh (k * t))) 0 = g * (q * (cosh (k * 0) + g / (Kc * k) * sinh (k * 0)) / (Kc * k * sinh (k * t) + g * cosh (k * t))) := by
  have hder : HasDerivAt (fun z ↦ q * (cosh (k * z) + g / (Kc * k) * sinh (k * z)) / (Kc * k * sinh (k * t) + g * cosh (k * t))) _ 0 :=
    ((((hasDerivAt_id' _).const_mul k).cosh.fun_add (((hasDerivAt_id' _).const_mul k).sinh.const_mul (g / (Kc * k)))).const_mul q).div_const (Kc * k * sinh (k * t) + g * cosh (k * t))
  rw [hder.deriv]
  simp only [Real.sinh_eq, Real.cosh_eq, Real.tanh_eq_sinh_div_cosh]
  field_simp
  ring

/-- The x-derivative of the displacement along x, which is the normal strain in that direction, equals a times the local temperature change. -/
theorem in_plane_strain_eq_const_mul_temperature (x z k Kc t g q a f : ℝ) (hx : 0 < x) (hz : 0 < z) (hk : 0 < k) (hKc : 0 < Kc)
    (ht : 0 < t) (hg : 0 < g) (hq : 0 < q) (ha : 0 < a)
    (ef : f = q * (cosh (k * z) + g / (Kc * k) * sinh (k * z)) / (Kc * k * sinh (k * t) + g * cosh (k * t))) :
    deriv (fun x ↦ a / k * (q * (cosh (k * z) + g / (Kc * k) * sinh (k * z)) / (Kc * k * sinh (k * t) + g * cosh (k * t))) * sin (k * x)) x = a * f * cos (k * x) := by
  subst ef
  have hder : HasDerivAt (fun x ↦ a / k * (q * (cosh (k * z) + g / (Kc * k) * sinh (k * z)) / (Kc * k * sinh (k * t) + g * cosh (k * t))) * sin (k * x)) _ x :=
    ((hasDerivAt_id' _).const_mul k).sin.const_mul (a / k * (q * (cosh (k * z) + g / (Kc * k) * sinh (k * z)) / (Kc * k * sinh (k * t) + g * cosh (k * t))))
  rw [hder.deriv]
  field_simp

end TemperatureAndInPlaneStrainIn
